import Mathlib

/-!
# Autocatalytic oxidation of a hydride-covered silicon surface

A silicon surface covered with hydride sites oxidizes in humid air, and oxidized sites promote attack on the remaining hydrides. Temperature and humidity are constant, each hydride responds to the mean coverage, and oxidized sites do not revert. The oxidized fraction x of the sites then obeys the rate equation dx/dt = (a + b·x)·(1 − x). Here a is the attack rate per remaining hydride on a surface without oxidized sites, and b·x is the increase of that rate caused by oxidized sites. The time is t, counted from a surface without oxidized sites, and cov is the oxidized fraction at time t. The ratio b/a is r. For b > a, the induction time is the time at which the tangent to the coverage curve at its steepest point crosses zero coverage.
-/

open Real

namespace AutocatalyticOxidationOfAHydrideCovered

/-- The reciprocal of the oxidation rate splits into partial fractions in the oxidized fraction x. -/
theorem reciprocal_oxidation_rate_partial_fractions (a b x : ℝ) (ha : 0 < a) (hb : 0 < b) (hx : 0 < x) (hne : (a + b * x) * (1 - x) ≠ 0)
    (hne1 : 1 - x ≠ 0) :
    1 / ((a + b * x) * (1 - x)) = (b / (a + b * x) + 1 / (1 - x)) / (a + b) := by
  field_simp
  ring

/-- The derivative of the time ln((a + b·x)/(a·(1 − x)))/(a + b) with respect to the oxidized fraction x is the reciprocal of the oxidation rate. -/
theorem deriv_time_to_reach_coverage (a b x : ℝ) (ha : 0 < a) (hb : 0 < b) (hx : 0 < x) (hne : a * (1 - x) ≠ 0)
    (hne1 : (a + b * x) * (1 - x) ≠ 0) :
    deriv (fun x ↦ log ((a + b * x) / (a * (1 - x))) / (a + b)) x = 1 / ((a + b * x) * (1 - x)) := by
  have hder : HasDerivAt (fun x ↦ log ((a + b * x) / (a * (1 - x))) / (a + b)) _ x :=
    (((((hasDerivAt_id' _).const_mul b).const_add a).fun_div (((hasDerivAt_id' _).const_sub 1).const_mul a) hne).log (by positivity)).div_const (a + b)
  rw [hder.deriv]
  field_simp
  ring

/-- The coverage a·(exp((a + b)·t) − 1)/(b + a·exp((a + b)·t)) satisfies the rate equation of the autocatalytic oxidation. -/
theorem coverage_satisfies_rate_equation (a b t cov : ℝ) (ha : 0 < a) (hb : 0 < b) (ht : 0 < t)
    (ecov : cov = a * (exp ((a + b) * t) - 1) / (b + a * exp ((a + b) * t))) :
    deriv (fun t ↦ a * (exp ((a + b) * t) - 1) / (b + a * exp ((a + b) * t))) t = (a + b * cov) * (1 - cov) := by
  subst ecov
  have hder : HasDerivAt (fun t ↦ a * (exp ((a + b) * t) - 1) / (b + a * exp ((a + b) * t))) _ t :=
    ((((hasDerivAt_id' _).const_mul (a + b)).exp.sub_const 1).const_mul a).fun_div ((((hasDerivAt_id' _).const_mul (a + b)).exp.const_mul a).const_add b) (by positivity)
  rw [hder.deriv]
  field_simp
  ring

/-- At time zero, the formula for the coverage gives a surface without oxidized sites. -/
theorem coverage_at_time_zero (a b : ℝ) (ha : 0 < a) (hb : 0 < b) :
    a * (exp ((a + b) * 0) - 1) / (b + a * exp ((a + b) * 0)) = 0 := by
  norm_num

/-- The derivative of the oxidation rate with respect to the oxidized fraction x is b − a − 2·b·x. -/
theorem deriv_oxidation_rate_wrt_coverage (a b x : ℝ) (ha : 0 < a) (hb : 0 < b) (hx : 0 < x) :
    deriv (fun x ↦ (a + b * x) * (1 - x)) x = b - a - 2 * b * x := by
  have hder : HasDerivAt (fun x ↦ (a + b * x) * (1 - x)) _ x :=
    (((hasDerivAt_id' _).const_mul b).const_add a).fun_mul ((hasDerivAt_id' _).const_sub 1)
  rw [hder.deriv]
  ring

/-- At the oxidized fraction (b − a)/(2·b), the oxidation rate is (a + b)²/(4·b). -/
theorem oxidation_rate_at_steepest_point (a b : ℝ) (ha : 0 < a) (hb : 0 < b) :
    (a + b * ((b - a) / (2 * b))) * (1 - (b - a) / (2 * b)) = (a + b) ^ 2 / (4 * b) := by
  field_simp
  ring

/-- The induction time multiplied by a + b is ln r − 2·(r − 1)/(r + 1), and the derivative of this expression with respect to r is (r − 1)²/(r·(r + 1)²). -/
theorem deriv_scaled_induction_time (r : ℝ) (hr : 0 < r) :
    deriv (fun r ↦ log r - 2 * (r - 1) / (r + 1)) r = (r - 1) ^ 2 / (r * (r + 1) ^ 2) := by
  have hder : HasDerivAt (fun r ↦ log r - 2 * (r - 1) / (r + 1)) _ r :=
    ((hasDerivAt_id' _).log (by positivity)).fun_sub ((((hasDerivAt_id' _).sub_const 1).const_mul 2).fun_div ((hasDerivAt_id' _).add_const 1) (by positivity))
  rw [hder.deriv]
  field_simp
  ring

end AutocatalyticOxidationOfAHydrideCovered
